import Mathlib

/-!
# Periodic cleaning of a tin-coated EUV collector mirror

An EUV collector mirror gathers tin while the source runs, and its throughput decays exponentially at a constant fractional rate g. After each running time T the source stops for a time c, with zero output, while the mirror is cleaned. The symbol x is g·T, and k is g·c; both are pure numbers. If each cleaning restores the throughput fully, the mean output over a cycle, relative to the output with a clean mirror, is (1 − e⁻ˣ)/(x + k). For incomplete cleaning, f is the fraction of the missing throughput that a cleaning recovers, and As is the throughput at the start of a run, relative to a fully clean mirror.
-/

open Real

namespace PeriodicCleaningOfATinCoated

/-- For complete cleaning, the derivative of the relative mean output (1 − e⁻ˣ)/(x + k) with respect to x, at fixed k, is e⁻ˣ·(k − (eˣ − 1 − x))/(x + k)². -/
theorem deriv_relative_mean_output (x k : ℝ) (hx : 0 < x) (hk : 0 < k) :
    deriv (fun x ↦ (1 - exp (-x)) / (x + k)) x = exp (-x) * (k - (exp x - 1 - x)) / (x + k) ^ 2 := by
  have hder : HasDerivAt (fun x ↦ (1 - exp (-x)) / (x + k)) _ x :=
    ((hasDerivAt_id' _).fun_neg.exp.const_sub 1).fun_div ((hasDerivAt_id' _).add_const k) (by positivity)
  rw [hder.deriv]
  simp only [Real.exp_add, Real.exp_sub, Real.exp_neg]
  field_simp
  ring

/-- If a run starts at the relative throughput As = f/(1 − (1 − f)·e⁻ˣ), the throughput returns to As after the run and the incomplete cleaning that follows. -/
theorem start_throughput_repeats_after_cycle (x f As : ℝ) (hx : 0 < x) (hf : 0 < f) (hne : 1 - (1 - f) * exp (-x) ≠ 0)
    (eAs : As = f / (1 - (1 - f) * exp (-x))) :
    As * exp (-x) + f * (1 - As * exp (-x)) = As := by
  subst eAs
  field_simp
  ring

end PeriodicCleaningOfATinCoated
